import Mathlib

/-!
# Growth rate of a surface ripple on a stressed cubic crystal and the eighth-power stress law

A linearly elastic cubic crystal in plane strain, under stress sg along a cube axis, carries a small-slope ripple amp·cos(kx) evolving by surface diffusion. Its elastic constants are c11, c12, c44, with dd = c11−c12. The plane-strain compliances are sA = c11/(c11²−c12²) and sB = −c12/(c11²−c12²), the anisotropy parameter is rh = (2sB+1/c44)/(2sA), and aa = √((1+rh)/2). The Airy stress function varies as exp(p·k·y)·cos(kx), with y pointing outward.

M0 = 1/(aa·sA) is the ripple modulus, g the isotropic surface energy, Om the atomic volume, and mob the surface diffusivity times the mobile atoms' areal density divided by k_B·T.

Taken as given are the ripple's free energy per area, dF = g·k·(k−kc0)·amp²/4, and its exponential growth rate, rate = B0·(kc0·k³−k⁴), with critical wavenumber kc0 = 2sg²/(M0·g) and B0 = mob·g·Om². ratemax is the rate at the fastest-growing wavenumber, 3kc0/4.
-/

open Real

namespace GrowthRateOfASurfaceRipple

/-- For a cubic crystal with c11 > c12 > 0 and c44 > 0, the anisotropy parameter satisfies 1 + rh = (2/(c11 + c12) + 1/c44)/(2sA). -/
theorem one_add_anisotropy_parameter_eq (c12 dd c44 c11 sA sB rh : ℝ) (hc12 : 0 < c12) (hdd : 0 < dd) (hc44 : 0 < c44)
    (hne : c11 ^ 2 - c12 ^ 2 ≠ 0) (hne1 : 2 * sA ≠ 0) (ec11 : c11 = c12 + dd)
    (esA : sA = c11 / (c11 ^ 2 - c12 ^ 2)) (esB : sB = (-c12) / (c11 ^ 2 - c12 ^ 2))
    (erh : rh = (2 * sB + 1 / c44) / (2 * sA)) :
    1 + rh = (2 / (c11 + c12) + 1 / c44) / (2 * sA) := by
  subst erh esB esA ec11
  field_simp
  ring

/-- For an isotropic solid, where c44 = (c11 − c12)/2, the anisotropy parameter (2sB + 1/c44)/(2sA) equals 1. Here c11 = c12 + dd, with c12 and dd positive. -/
theorem anisotropy_parameter_eq_one_of_isotropic (c12 dd : ℝ) (hc12 : 0 < c12) (hdd : 0 < dd)
    (hne : 2 * ((c12 + dd) / ((c12 + dd) ^ 2 - c12 ^ 2)) ≠ 0)
    (hne1 : (c12 + dd) ^ 2 - c12 ^ 2 ≠ 0) :
    (2 * ((-c12) / ((c12 + dd) ^ 2 - c12 ^ 2)) + 1 / (dd / 2)) / (2 * ((c12 + dd) / ((c12 + dd) ^ 2 - c12 ^ 2))) = 1 := by
  field_simp
  ring

/-- The characteristic quartic p⁴ − 2·rh·p² + 1 of the Airy stress function, with rh written as 2aa² − 1, factorises as (p² − 2·aa·p + 1)(p² + 2·aa·p + 1). -/
theorem airy_characteristic_quartic_factorization (aa p : ℝ) (haa : 0 < aa) (hp : 0 < p) :
    (p ^ 2 - 2 * aa * p + 1) * (p ^ 2 + 2 * aa * p + 1) = p ^ 4 - 2 * (2 * aa ^ 2 - 1) * p ^ 2 + 1 := by
  ring

/-- The growth rate of a ripple equals −(4B0/g)·k² times its free energy per unit area divided by its squared amplitude. -/
theorem growth_rate_in_terms_of_ripple_free_energy (k amp g kc0 B0 dF rate : ℝ) (hk : 0 < k) (hamp : 0 < amp) (hg : 0 < g) (hkc0 : 0 < kc0)
    (hB0 : 0 < B0) (edF : dF = g * k * (k - kc0) * amp ^ 2 / 4)
    (erate : rate = B0 * (kc0 * k ^ 3 - k ^ 4)) :
    rate = (-4) * B0 / g * k ^ 2 * dF / amp ^ 2 := by
  subst erate edF
  field_simp
  ring

/-- The derivative of the growth rate B0·(kc0·k³ − k⁴) with respect to the wavenumber k is B0·k²·(3kc0 − 4k). -/
theorem deriv_growth_rate_wrt_wavenumber (k kc0 B0 : ℝ) (hk : 0 < k) (hkc0 : 0 < kc0) (hB0 : 0 < B0) :
    deriv (fun k ↦ B0 * (kc0 * k ^ 3 - k ^ 4)) k = B0 * k ^ 2 * (3 * kc0 - 4 * k) := by
  have hder : HasDerivAt (fun k ↦ B0 * (kc0 * k ^ 3 - k ^ 4)) _ k :=
    ((((hasDerivAt_id' _).fun_pow 3).const_mul kc0).fun_sub ((hasDerivAt_id' _).fun_pow 4)).const_mul B0
  rw [hder.deriv]
  ring

/-- At three quarters of the critical wavenumber, the growth rate equals (27/256)·B0·kc0⁴. -/
theorem growth_rate_at_three_quarters_critical_wavenumber (kc0 B0 : ℝ) (hkc0 : 0 < kc0) (hB0 : 0 < B0) :
    B0 * (kc0 * (3 * kc0 / 4) ^ 3 - (3 * kc0 / 4) ^ 4) = 27 / 256 * B0 * kc0 ^ 4 := by
  ring

/-- The growth rate at half the critical wavenumber is 16/27 of the growth rate at three quarters of the critical wavenumber. -/
theorem growth_rate_ratio_half_to_three_quarters_critical (kc0 B0 : ℝ) (hkc0 : 0 < kc0) (hB0 : 0 < B0)
    (hne : B0 * (kc0 * (3 * kc0 / 4) ^ 3 - (3 * kc0 / 4) ^ 4) ≠ 0) :
    B0 * (kc0 * (kc0 / 2) ^ 3 - (kc0 / 2) ^ 4) / (B0 * (kc0 * (3 * kc0 / 4) ^ 3 - (3 * kc0 / 4) ^ 4)) = 16 / 27 := by
  field_simp
  ring

/-- With kc0 = 2sg²/(M0·g) and B0 = mob·g·Om², the growth rate at k = 3kc0/4 equals (27/16)·mob·Om²·sg⁸/(M0⁴·g³), proportional to the eighth power of the stress. -/
theorem fastest_growth_rate_eighth_power_of_stress (sg g Om mob M0 ratemax : ℝ) (hsg : 0 < sg) (hg : 0 < g) (hOm : 0 < Om) (hmob : 0 < mob)
    (hM0 : 0 < M0)
    (eratemax : ratemax = mob * g * Om ^ 2 * (2 * sg ^ 2 / (M0 * g) * (3 * (2 * sg ^ 2 / (M0 * g)) / 4) ^ 3 - (3 * (2 * sg ^ 2 / (M0 * g)) / 4) ^ 4)) :
    ratemax = 27 / 16 * mob * Om ^ 2 * sg ^ 8 / (M0 ^ 4 * g ^ 3) := by
  subst eratemax
  field_simp
  ring

end GrowthRateOfASurfaceRipple
